import Mathlib

/-!
# Charge in a dielectric sphere surrounded by a linear solvent

A fixed point charge q lies at distance s from the centre of a rigid sphere of radius b > s and dielectric constant ec. Outside is a linear, isotropic solvent of dielectric constant es or, as reference, vacuum. Units are Gaussian. For an outer dielectric constant ε, the boundary conditions give the potential inside as the charge's Coulomb term plus Σ aₗ rˡ Pₗ(cos γ), with r the distance from the centre, γ the angle from the charge's direction, Pₗ the Legendre polynomial of order l (real in the theorem), and
aₗ = (q sˡ/b²ˡ⁺¹)·(l+1)(ec − ε)/(ec(l·ec + (l+1)ε)).

For a centred charge, the work of polarising the solvent has a local part ∫P²/(2χ) dV = q²(es − 1)/(2b·es²) and an electrostatic part −½∫P·E_P dV = q²(es − 1)²/(2b·es²). Here P is the solvent polarisation, E_P its field, and χ = (es − 1)/(4π). These expressions are taken as given.
-/

open Real

namespace ChargeInADielectricSphereSurrounded

/-- With the common factor q sˡ/b²ˡ⁺¹ removed, the coefficient aₗ in the solvent (ε = es) minus that in vacuum (ε = 1) equals −(l+1)(2l+1)(es − 1)/[(l·ec + (l+1)es)(l·ec + l + 1)], for positive dielectric constants and nonzero denominators. -/
theorem multipole_coefficient_solvent_minus_vacuum (es ec l : ℝ) (hes : 0 < es) (hec : 0 < ec) (hne : ec * (l * ec + (l + 1) * es) ≠ 0)
    (hne1 : ec * (l * ec + l + 1) ≠ 0)
    (hne2 : (l * ec + (l + 1) * es) * (l * ec + l + 1) ≠ 0) :
    (l + 1) * (ec - es) / (ec * (l * ec + (l + 1) * es)) - (l + 1) * (ec - 1) / (ec * (l * ec + l + 1)) = (-(l + 1)) * (2 * l + 1) * (es - 1) / ((l * ec + (l + 1) * es) * (l * ec + l + 1)) := by
  grind

/-- For a centred charge, with q, b and es positive, the expressions for the local and electrostatic parts of the work of polarising the solvent add up to q²(1 − 1/es)/(2b). -/
theorem polarisation_work_parts_sum_for_centred_charge (q b es : ℝ) (hq : 0 < q) (hb : 0 < b) (hes : 0 < es) :
    q ^ 2 * (es - 1) / (2 * b * es ^ 2) + q ^ 2 * (es - 1) ^ 2 / (2 * b * es ^ 2) = q ^ 2 * (1 - 1 / es) / (2 * b) := by
  field_simp
  ring

end ChargeInADielectricSphereSurrounded
